import Mathlib

/-!
# Fluorine density and gain in a KrF laser

In a uniform KrF laser discharge, excited krypton atoms (precursors) react with F₂ to form excimers or are lost otherwise. Excimers decay, partly through quenching by F₂. The fluorine density x and the rate coefficients are constant, the lower laser level is empty and the light is weak.

a is the precursors' competing loss frequency divided by their rate coefficient for reaction with F₂. b is the excimer decay rate at x = 0 divided by the excess of the F₂ quenching coefficient over that of the buffer gas. gain is the steady small-signal gain x/(x + a) · b/(x + b), relative to its value if every precursor became an excimer and excess quenching were absent.

For an example pulse in dimensionless units, t is time, pt the precursor density and et the excimer density at t. Precursors are produced at rate exp(−t); the rate constants are 2 for total precursor loss, 3/2 for excimer formation and 3 for excimer decay.
-/

open Real

namespace FluorineDensityAndGainInA

/-- For the example pulse, the precursor density exp(−t) − exp(−2t) satisfies the precursor balance: its time derivative plus the loss rate 2·pt equals the production rate exp(−t). -/
theorem precursor_density_satisfies_pulse_balance (t pt : ℝ) (ht : 0 < t) (ept : pt = exp (-t) - exp ((-2) * t)) :
    deriv (fun t ↦ exp (-t) - exp ((-2) * t)) t + 2 * pt = exp (-t) := by
  subst ept
  have hder : HasDerivAt (fun t ↦ exp (-t) - exp ((-2) * t)) _ t :=
    (hasDerivAt_id' _).fun_neg.exp.fun_sub ((hasDerivAt_id' _).const_mul (-2)).exp
  rw [hder.deriv]
  ring

/-- For the same pulse, the stated excimer density satisfies the excimer balance: its time derivative plus the decay rate 3·et equals the formation rate 3/2·pt. -/
theorem excimer_density_satisfies_pulse_balance (t et pt : ℝ) (ht : 0 < t)
    (eet : et = 3 / 2 * (exp (-t) / 2 - exp ((-2) * t) + exp ((-3) * t) / 2))
    (ept : pt = exp (-t) - exp ((-2) * t)) :
    deriv (fun t ↦ 3 / 2 * (exp (-t) / 2 - exp ((-2) * t) + exp ((-3) * t) / 2)) t + 3 * et = 3 / 2 * pt := by
  subst ept eet
  have hder : HasDerivAt (fun t ↦ 3 / 2 * (exp (-t) / 2 - exp ((-2) * t) + exp ((-3) * t) / 2)) _ t :=
    ((((hasDerivAt_id' _).fun_neg.exp.div_const 2).fun_sub ((hasDerivAt_id' _).const_mul (-2)).exp).fun_add (((hasDerivAt_id' _).const_mul (-3)).exp.div_const 2)).const_mul (3 / 2)
  rw [hder.deriv]
  ring

/-- The derivative of the logarithm of the relative gain with respect to the fluorine density x is 1/x − 1/(x + a) − 1/(x + b). -/
theorem deriv_log_relative_gain (x a b : ℝ) (hx : 0 < x) (ha : 0 < a) (hb : 0 < b) :
    deriv (fun x ↦ log (x / (x + a) * b / (x + b))) x = 1 / x - 1 / (x + a) - 1 / (x + b) := by
  have hder : HasDerivAt (fun x ↦ log (x / (x + a) * b / (x + b))) _ x :=
    ((((hasDerivAt_id' _).fun_div ((hasDerivAt_id' _).add_const a) (by positivity)).mul_const b).fun_div ((hasDerivAt_id' _).add_const b) (by positivity)).log (by positivity)
  rw [hder.deriv]
  field_simp

/-- The relative gain at fluorine density a·b/x is the same as at fluorine density x. -/
theorem relative_gain_eq_at_reciprocal_density (x a b gain : ℝ) (hx : 0 < x) (ha : 0 < a) (hb : 0 < b)
    (egain : gain = x / (x + a) * b / (x + b)) :
    a * b / x / (a * b / x + a) * b / (a * b / x + b) = gain := by
  subst egain
  field_simp
  ring

end FluorineDensityAndGainInA
